import Mathlib

/-!
# Fast electron impact: the squared field of a moving charge and the exchange term

A fast electron can ionise a target through its electric field or by striking a bound electron. For the field, a charge moves in vacuum on a straight line at constant speed v. Its field component at angular frequency om and wave vector q is taken as proportional to (q − om·v/cc²)/(q² − om²/cc²), with the vector v along the path and cc the speed of light. The component of q along the path is om/v, and qp is the magnitude of the transverse part. The symbol ga stands for 1 − v²/cc², the inverse square of the Lorentz factor, and A0 for ga·om²/v².

For the collision of two unpolarised electrons, f and g are the direct and exchange amplitudes, taken as real and positive (relative phase zero). A quarter of the spin pairs are singlets with amplitude f + g, and three quarters are triplets with amplitude f − g.
-/

open Real

namespace FastElectronImpactTheSquaredField

/-- The squared field of the moving charge, up to its constant of proportionality, equals (qp² + A0·ga)/(qp² + A0)², provided the denominators are nonzero. -/
theorem squared_field_in_terms_of_transverse_wave_vector (qp om v cc ga A0 : ℝ) (hqp : 0 < qp) (hom : 0 < om) (hv : 0 < v) (hcc : 0 < cc)
    (hne : (qp ^ 2 + om ^ 2 / v ^ 2 - om ^ 2 / cc ^ 2) ^ 2 ≠ 0)
    (hne1 : (qp ^ 2 + A0) ^ 2 ≠ 0) (ega : ga = 1 - v ^ 2 / cc ^ 2)
    (eA0 : A0 = om ^ 2 / v ^ 2 * ga) :
    (qp ^ 2 + (om / v - om * v / cc ^ 2) ^ 2) / (qp ^ 2 + om ^ 2 / v ^ 2 - om ^ 2 / cc ^ 2) ^ 2 = (qp ^ 2 + A0 * ga) / (qp ^ 2 + A0) ^ 2 := by
  subst eA0 ega
  field_simp
  ring

/-- The average of the squared singlet and triplet amplitudes, with weights 1/4 and 3/4, equals the direct term f² plus the exchange term g² minus the interference term f·g. -/
theorem spin_average_of_direct_and_exchange_amplitudes (f g : ℝ) (hf : 0 < f) (hg : 0 < g) :
    (f + g) ^ 2 / 4 + 3 * (f - g) ^ 2 / 4 = f ^ 2 + g ^ 2 - f * g := by
  ring

end FastElectronImpactTheSquaredField
